import Mathlib

/-!
# Elastic cost of a coherent grey tin particle in white tin

A grey tin particle forms coherently inside unloaded white tin. Both phases are isotropic and linearly elastic, with equal bulk modulus Ks, shear modulus ms, Young's modulus Es, Poisson's ratio ns and Lamé constant lam. Unconstrained, tin turning grey expands by the linear misfit strain es. A grey sphere of radius a in an unbounded matrix has total linear strain As and pressure ps. At distance r from its centre, the matrix has radial displacement uo, dilatation tho, radial stress sro and tangential stress sto; tension is positive. Both wsym and ws denote the stored elastic energy per grey volume in an unbounded matrix, and gs is the interface energy per area. Ds is the driving free energy per grey volume: net of elastic energy in the nucleation barrier, purely chemical in the finite ball. The closed forms for As, ps and wsym enter as hypotheses.
-/

open Real

namespace ElasticCostOfACoherentGrey

/-- If Young's modulus and Poisson's ratio are given by their expressions in the bulk and shear moduli, the shear modulus equals Es/[2(1 + ns)]. -/
theorem shear_modulus_from_young_and_poisson (Ks ms Es ns : ℝ) (hKs : 0 < Ks) (hms : 0 < ms) (hne : 2 * (1 + ns) ≠ 0)
    (eEs : Es = 9 * Ks * ms / (3 * Ks + ms))
    (ens : ns = (3 * Ks - 2 * ms) / (2 * (3 * Ks + ms))) :
    ms = Es / (2 * (1 + ns)) := by
  subst ens eEs
  grind

/-- If Young's modulus and Poisson's ratio are given by their expressions in the bulk and shear moduli, the bulk modulus equals Es/[3(1 − 2·ns)]. -/
theorem bulk_modulus_from_young_and_poisson (Ks ms Es ns : ℝ) (hKs : 0 < Ks) (hms : 0 < ms) (hne : 3 * (1 - 2 * ns) ≠ 0)
    (eEs : Es = 9 * Ks * ms / (3 * Ks + ms))
    (ens : ns = (3 * Ks - 2 * ms) / (2 * (3 * Ks + ms))) :
    Ks = Es / (3 * (1 - 2 * ns)) := by
  subst ens eEs
  grind

/-- For the sphere's strain As = es(1 + ns)/[3(1 − ns)], the product 4·ms·As equals the pressure ps = 2·Es·es/[3(1 − ns)]. -/
theorem particle_pressure_eq_four_shear_modulus_mul_strain (Ks ms es ns As Es ps : ℝ) (hKs : 0 < Ks) (hms : 0 < ms) (hes : 0 < es)
    (hne : 3 * (1 - ns) ≠ 0) (ens : ns = (3 * Ks - 2 * ms) / (2 * (3 * Ks + ms)))
    (eAs : As = es * (1 + ns) / (3 * (1 - ns))) (eEs : Es = 9 * Ks * ms / (3 * Ks + ms))
    (eps : ps = 2 * Es * es / (3 * (1 - ns))) :
    4 * ms * As = ps := by
  subst eps eEs eAs ens
  field_simp
  ring

/-- For the matrix displacement uo = As·a³/r², Hooke's law gives the radial stress −ps·a³/r³. -/
theorem matrix_radial_stress (Ks ms es a r Es ns ps lam As uo tho sro : ℝ) (hKs : 0 < Ks) (hms : 0 < ms)
    (hes : 0 < es) (ha : 0 < a) (hr : 0 < r) (hne : 3 * (1 - ns) ≠ 0)
    (hne1 : 3 * (1 - (3 * Ks - 2 * ms) / (2 * (3 * Ks + ms))) ≠ 0)
    (eEs : Es = 9 * Ks * ms / (3 * Ks + ms))
    (ens : ns = (3 * Ks - 2 * ms) / (2 * (3 * Ks + ms)))
    (eps : ps = 2 * Es * es / (3 * (1 - ns))) (elam : lam = Ks - 2 * ms / 3)
    (eAs : As = es * (1 + ns) / (3 * (1 - ns))) (euo : uo = As * a ^ 3 / r ^ 2)
    (etho : tho = deriv (fun r ↦ es * (1 + (3 * Ks - 2 * ms) / (2 * (3 * Ks + ms))) / (3 * (1 - (3 * Ks - 2 * ms) / (2 * (3 * Ks + ms)))) * a ^ 3 / r ^ 2) r + 2 * uo / r)
    (esro : sro = lam * tho + 2 * ms * deriv (fun r ↦ es * (1 + (3 * Ks - 2 * ms) / (2 * (3 * Ks + ms))) / (3 * (1 - (3 * Ks - 2 * ms) / (2 * (3 * Ks + ms)))) * a ^ 3 / r ^ 2) r) :
    sro = (-ps) * a ^ 3 / r ^ 3 := by
  subst esro etho euo eAs elam eps ens eEs
  have hder : HasDerivAt (fun r ↦ es * (1 + (3 * Ks - 2 * ms) / (2 * (3 * Ks + ms))) / (3 * (1 - (3 * Ks - 2 * ms) / (2 * (3 * Ks + ms)))) * a ^ 3 / r ^ 2) _ r :=
    (hasDerivAt_const _ (es * (1 + (3 * Ks - 2 * ms) / (2 * (3 * Ks + ms))) / (3 * (1 - (3 * Ks - 2 * ms) / (2 * (3 * Ks + ms)))) * a ^ 3)).fun_div ((hasDerivAt_id' _).fun_pow 2) (by positivity)
  rw [hder.deriv]
  field_simp
  ring

/-- For the matrix displacement uo = As·a³/r², Hooke's law gives the tangential stress ps·a³/(2r³). -/
theorem matrix_tangential_stress (Ks ms es a r Es ns ps lam As uo tho sto : ℝ) (hKs : 0 < Ks) (hms : 0 < ms)
    (hes : 0 < es) (ha : 0 < a) (hr : 0 < r) (hne : 3 * (1 - ns) ≠ 0)
    (hne1 : 3 * (1 - (3 * Ks - 2 * ms) / (2 * (3 * Ks + ms))) ≠ 0)
    (eEs : Es = 9 * Ks * ms / (3 * Ks + ms))
    (ens : ns = (3 * Ks - 2 * ms) / (2 * (3 * Ks + ms)))
    (eps : ps = 2 * Es * es / (3 * (1 - ns))) (elam : lam = Ks - 2 * ms / 3)
    (eAs : As = es * (1 + ns) / (3 * (1 - ns))) (euo : uo = As * a ^ 3 / r ^ 2)
    (etho : tho = deriv (fun r ↦ es * (1 + (3 * Ks - 2 * ms) / (2 * (3 * Ks + ms))) / (3 * (1 - (3 * Ks - 2 * ms) / (2 * (3 * Ks + ms)))) * a ^ 3 / r ^ 2) r + 2 * uo / r)
    (esto : sto = lam * tho + 2 * ms * uo / r) :
    sto = ps * a ^ 3 / (2 * r ^ 3) := by
  subst esto etho euo eAs elam eps ens eEs
  have hder : HasDerivAt (fun r ↦ es * (1 + (3 * Ks - 2 * ms) / (2 * (3 * Ks + ms))) / (3 * (1 - (3 * Ks - 2 * ms) / (2 * (3 * Ks + ms)))) * a ^ 3 / r ^ 2) _ r :=
    (hasDerivAt_const _ (es * (1 + (3 * Ks - 2 * ms) / (2 * (3 * Ks + ms))) / (3 * (1 - (3 * Ks - 2 * ms) / (2 * (3 * Ks + ms)))) * a ^ 3)).fun_div ((hasDerivAt_id' _).fun_pow 2) (by positivity)
  rw [hder.deriv]
  field_simp
  ring

/-- For a positive net driving energy Ds per volume, the volume and interface terms of a sphere's free energy of formation add up to 16π·gs³/(3·Ds²) at the critical radius 2·gs/Ds. -/
theorem sphere_free_energy_at_critical_radius (gs Ds : ℝ) (hgs : 0 < gs) (hDs : 0 < Ds) :
    (-4) * π * (2 * gs / Ds) ^ 3 * Ds / 3 + 4 * π * (2 * gs / Ds) ^ 2 * gs = 16 * π * gs ^ 3 / (3 * Ds ^ 2) := by
  field_simp
  ring

/-- The trace of the stress in the grey region, 3·Ks(3·As − 3·es), multiplied by −es/2 equals the stored energy per grey volume, wsym = Es·es²/(1 − ns). -/
theorem stored_energy_from_stress_trace (Ks ms es ns As Es wsym : ℝ) (hKs : 0 < Ks) (hms : 0 < ms) (hes : 0 < es)
    (hne : 3 * (1 - ns) ≠ 0) (hne1 : 1 - ns ≠ 0)
    (ens : ns = (3 * Ks - 2 * ms) / (2 * (3 * Ks + ms)))
    (eAs : As = es * (1 + ns) / (3 * (1 - ns))) (eEs : Es = 9 * Ks * ms / (3 * Ks + ms))
    (ewsym : wsym = Es * es ^ 2 / (1 - ns)) :
    (-es) * 3 * Ks * (3 * As - 3 * es) / 2 = wsym := by
  subst ewsym eEs eAs ens
  grind

/-- In a flat grey layer with elastic strain −es in both in-plane directions and 3·As − es along the normal, Hooke's law gives the in-plane stress −Es·es/(1 − ns). -/
theorem flat_layer_in_plane_stress (Ks ms es ns As Es lam : ℝ) (hKs : 0 < Ks) (hms : 0 < ms) (hes : 0 < es)
    (hne : 3 * (1 - ns) ≠ 0) (hne1 : 1 - ns ≠ 0)
    (ens : ns = (3 * Ks - 2 * ms) / (2 * (3 * Ks + ms)))
    (eAs : As = es * (1 + ns) / (3 * (1 - ns))) (eEs : Es = 9 * Ks * ms / (3 * Ks + ms))
    (elam : lam = Ks - 2 * ms / 3) :
    lam * (3 * As - 3 * es) - 2 * ms * es = (-Es) * es / (1 - ns) := by
  subst elam eEs eAs ens
  grind

/-- A flat grey layer with principal elastic strains −es, −es and 3·As − es has the elastic energy density wsym = Es·es²/(1 − ns). -/
theorem flat_layer_energy_density (Ks ms es ns As lam Es wsym : ℝ) (hKs : 0 < Ks) (hms : 0 < ms) (hes : 0 < es)
    (hne : 3 * (1 - ns) ≠ 0) (hne1 : 1 - ns ≠ 0)
    (ens : ns = (3 * Ks - 2 * ms) / (2 * (3 * Ks + ms)))
    (eAs : As = es * (1 + ns) / (3 * (1 - ns))) (elam : lam = Ks - 2 * ms / 3)
    (eEs : Es = 9 * Ks * ms / (3 * Ks + ms)) (ewsym : wsym = Es * es ^ 2 / (1 - ns)) :
    lam * (3 * As - 3 * es) ^ 2 / 2 + ms * (2 * es ^ 2 + (3 * As - es) ^ 2) = wsym := by
  subst ewsym eEs elam eAs ens
  grind

/-- For a free ball with a centred grey core of volume fraction f and chemical driving energy Ds, the free energy change per ball volume, without the interface term, is taken as f[ws(1 − f) − Ds]. At f = (ws − Ds)/(2·ws) this expression equals (ws − Ds)²/(4·ws). -/
theorem finite_ball_volume_term_at_parabola_vertex (Ds ws : ℝ) (hDs : 0 < Ds) (hws : 0 < ws) :
    (ws - Ds) / (2 * ws) * (ws * (1 - (ws - Ds) / (2 * ws)) - Ds) = (ws - Ds) ^ 2 / (4 * ws) := by
  field_simp
  ring

end ElasticCostOfACoherentGrey
